import Mathlib

/-!
# Virial relation for the Dirac 1s level of tungsten in a screened Coulomb potential

A tungsten 1s electron is modelled as a Dirac electron of mass m around a fixed point nucleus, with potential energy V = −K·exp(−λr)/r, where K = Zαħc. Here x is the radius r, ls the inverse screening length λ, ks is K and Vs is V.

For the unscreened state, zs is Zα (nuclear charge number times fine-structure constant), gs is γ = √(1−(Zα)²), e0 is the energy γmc², and m1, m2 are ⟨r⟩, ⟨r²⟩. Its lower radial component is −η times the upper, with η = (1−gs)/zs.

Eser is the weakly screened energy E through order λ³. This series is taken as given, as are the virial relation E = mc²⟨β⟩ + ⟨V+r·dV/dr⟩, with β the Dirac matrix, and the Hellmann–Feynman relation dE/dλ = ⟨∂V/∂λ⟩. Together these relations give mc²⟨β⟩ = E − λ·dE/dλ.
-/

open Real

namespace VirialRelationForTheDiracS

/-- For the screened Coulomb potential V = −K·exp(−λr)/r at r > 0, the combination V + r·dV/dr equals Kλ·exp(−λr). -/
theorem screened_potential_add_radius_mul_radial_deriv (x ls ks Vs : ℝ) (hx : 0 < x) (hls : 0 < ls) (hks : 0 < ks)
    (eVs : Vs = (-ks) * exp ((-ls) * x) / x) :
    Vs + x * deriv (fun x ↦ (-ks) * exp ((-ls) * x) / x) x = ks * ls * exp ((-ls) * x) := by
  subst eVs
  have hder : HasDerivAt (fun x ↦ (-ks) * exp ((-ls) * x) / x) _ x :=
    (((hasDerivAt_id' _).const_mul (-ls)).exp.const_mul (-ks)).fun_div (hasDerivAt_id' _) (by positivity)
  rw [hder.deriv]
  field_simp
  ring

/-- For γ > 0, Zα = √(1 − γ²) ≠ 0 and η = (1 − γ)/(Zα), the ratio (1 − η²)/(1 + η²), which is the expression for ⟨β⟩ in the unscreened 1s state, equals γ. -/
theorem unscreened_beta_ratio_eq_gamma (gs zs : ℝ) (hgs : 0 < gs) (hne : 1 + ((1 - gs) / zs) ^ 2 ≠ 0) (hne1 : zs ≠ 0)
    (ezs : zs = √(1 - gs ^ 2)) :
    (1 - ((1 - gs) / zs) ^ 2) / (1 + ((1 - gs) / zs) ^ 2) = gs := by
  subst ezs
  grind

/-- At fixed radius r > 0, the derivative of the screened Coulomb potential −K·exp(−λr)/r with respect to the inverse screening length λ is K·exp(−λr). -/
theorem screened_potential_deriv_inverse_screening_length (x ls ks : ℝ) (hx : 0 < x) (hls : 0 < ls) (hks : 0 < ks) :
    deriv (fun ls ↦ (-ks) * exp ((-ls) * x) / x) ls = ks * exp ((-ls) * x) := by
  have hder : HasDerivAt (fun ls ↦ (-ks) * exp ((-ls) * x) / x) _ ls :=
    (((hasDerivAt_id' _).fun_neg.mul_const x).exp.const_mul (-ks)).div_const x
  rw [hder.deriv]
  field_simp

/-- For the cubic energy series Eser = e0 + Kλ − Kλ²⟨r⟩/2 + Kλ³⟨r²⟩/6, with the unscreened energy and moments held fixed, Eser − λ·dEser/dλ equals e0 + Kλ²⟨r⟩/2 − Kλ³⟨r²⟩/3, which has no term linear in λ. -/
theorem energy_series_sub_lambda_mul_deriv (ls ks m1 m2 e0 Eser : ℝ) (hls : 0 < ls) (hks : 0 < ks) (hm1 : 0 < m1) (hm2 : 0 < m2)
    (he0 : 0 < e0)
    (eEser : Eser = e0 + ks * ls - ks * ls ^ 2 * m1 / 2 + ks * ls ^ 3 * m2 / 6) :
    Eser - ls * deriv (fun ls ↦ e0 + ks * ls - ks * ls ^ 2 * m1 / 2 + ks * ls ^ 3 * m2 / 6) ls = e0 + ks * ls ^ 2 * m1 / 2 - ks * ls ^ 3 * m2 / 3 := by
  subst eEser
  have hder : HasDerivAt (fun ls ↦ e0 + ks * ls - ks * ls ^ 2 * m1 / 2 + ks * ls ^ 3 * m2 / 6) _ ls :=
    ((((hasDerivAt_id' _).const_mul ks).const_add e0).fun_sub (((((hasDerivAt_id' _).fun_pow 2).const_mul ks).mul_const m1).div_const 2)).fun_add (((((hasDerivAt_id' _).fun_pow 3).const_mul ks).mul_const m2).div_const 6)
  rw [hder.deriv]
  ring

end VirialRelationForTheDiracS
